import Mathlib

/-!
# Radial functions of a Dirac electron in a spherical well for l = 1

An electron of mass m is bound in a spherical well with potential energy −V₀ for r < R and 0 for r > R. Its energy E, counted without the rest energy mc², lies between −V₀ and 0. In the Dirac equation, the upper component has orbital quantum number l = 1 and radial part P(r)/r. Up to constant factors, P is sin u/u − cos u inside the well and exp(−u)·(1 + 1/u) outside.

The variable u is the distance r from the centre in dimensionless form. Inside, u = kr with k = √((E + V₀)(2mc² + E + V₀))/(ħc). Outside, u = qr with q = √(−E(2mc² + E))/(ħc). Derivatives are taken with respect to u.
-/

open Real

namespace RadialFunctionsOfADiracElectron

/-- For the radial function inside the well, sin u/u − cos u, the derivative plus the function divided by u equals sin u. -/
theorem inner_radial_function_deriv_add_div_eq_sin (u : ℝ) (hu : 0 < u) :
    deriv (fun u ↦ sin u / u - cos u) u + (sin u / u - cos u) / u = sin u := by
  have hder : HasDerivAt (fun u ↦ sin u / u - cos u) _ u :=
    ((hasDerivAt_id' _).sin.fun_div (hasDerivAt_id' _) (by positivity)).fun_sub (hasDerivAt_id' _).cos
  rw [hder.deriv]
  field_simp
  ring

/-- For the radial function outside the well, exp(−u)·(1 + 1/u), the derivative plus the function divided by u equals −exp(−u). -/
theorem outer_radial_function_deriv_add_div_eq_neg_exp (u : ℝ) (hu : 0 < u) :
    deriv (fun u ↦ exp (-u) * (1 + 1 / u)) u + exp (-u) * (1 + 1 / u) / u = -exp (-u) := by
  have hder : HasDerivAt (fun u ↦ exp (-u) * (1 + 1 / u)) _ u :=
    (hasDerivAt_id' _).fun_neg.exp.fun_mul (((hasDerivAt_const _ 1).fun_div (hasDerivAt_id' _) (by positivity)).const_add 1)
  rw [hder.deriv]
  ring

end RadialFunctionsOfADiracElectron
